import Mathlib

/-!
# Closest approach in a repulsive Coulomb collision at a given deflection

A projectile scatters elastically off a target initially at rest. Both are nonrelativistic point charges interacting only through the unscreened repulsive Coulomb potential ks/rs, where rs is their separation and ks = Z₁Z₂e²/(4πε₀). Here mus is the reduced mass, vs the initial relative speed, ps the impact parameter, us = 1/rs the inverse separation, and Th the centre-of-mass deflection in radians. The length ds = 2·ks/(mus·vs²) is the head-on distance of closest approach.

Conservation of energy and angular momentum gives the squared radial velocity vs²·g, with g = 1 − ds/rs − ps²/rs². Integrating ps/√g over us gives the orbit, a hyperbola of eccentricity etas = √(1 + 4·ps²/ds²). The closest approach is rT = (ds/2)·(1 + 1/sin(Th/2)), and ps = (ds/2)·cot(Th/2). The theorems check algebra and calculus steps in this derivation and one consequence.
-/

open Real

namespace ClosestApproachInARepulsiveCoulomb

/-- The derivative of g = 1 − ds/rs − ps²/rs² with respect to the separation rs is ds/rs² + 2·ps²/rs³. -/
theorem deriv_scaled_radial_velocity_squared (ds ps rs : ℝ) (hds : 0 < ds) (hps : 0 < ps) (hrs : 0 < rs) :
    deriv (fun rs ↦ 1 - ds / rs - ps ^ 2 / rs ^ 2) rs = ds / rs ^ 2 + 2 * ps ^ 2 / rs ^ 3 := by
  have hder : HasDerivAt (fun rs ↦ 1 - ds / rs - ps ^ 2 / rs ^ 2) _ rs :=
    (((hasDerivAt_const _ ds).fun_div (hasDerivAt_id' _) (by positivity)).const_sub 1).fun_sub ((hasDerivAt_const _ (ps ^ 2)).fun_div ((hasDerivAt_id' _).fun_pow 2) (by positivity))
  rw [hder.deriv]
  field_simp
  ring

/-- With squared radial velocity vs²·g, squared transverse velocity vs²·ps²/rs² and ds = 2·ks/(mus·vs²), the kinetic energy of the relative motion and the Coulomb energy ks/rs add up to the centre-of-mass energy mus·vs²/2. -/
theorem kinetic_plus_coulomb_energy_eq_cm_energy (ps rs vs ks mus : ℝ) (hps : 0 < ps) (hrs : 0 < rs) (hvs : 0 < vs) (hks : 0 < ks)
    (hmus : 0 < mus) :
    mus / 2 * (vs ^ 2 * (1 - 2 * ks / (mus * vs ^ 2) / rs - ps ^ 2 / rs ^ 2) + vs ^ 2 * ps ^ 2 / rs ^ 2) + ks / rs = mus * vs ^ 2 / 2 := by
  field_simp
  ring

/-- Completing the square in the inverse separation us turns the radicand of the orbit integral, 1 − ds·us − ps²·us², into 1 + ds²/(4·ps²) − (ps·us + ds/(2·ps))². -/
theorem orbit_radicand_complete_square (ds ps us : ℝ) (hds : 0 < ds) (hps : 0 < ps) (hus : 0 < us) :
    1 - ds * us - ps ^ 2 * us ^ 2 = 1 + ds ^ 2 / (4 * ps ^ 2) - (ps * us + ds / (2 * ps)) ^ 2 := by
  field_simp
  ring

/-- For the substitution w = (1 + 2·ps²·us/ds)/etas in the orbit integral, the derivative of w with respect to us, multiplied by ds·etas/(2·ps), equals the impact parameter ps. -/
theorem orbit_integral_substitution_derivative (ds ps us etas : ℝ) (hds : 0 < ds) (hps : 0 < ps) (hus : 0 < us)
    (eetas : etas = √(1 + 4 * ps ^ 2 / ds ^ 2)) :
    deriv (fun us ↦ (1 + 2 * ps ^ 2 * us / ds) / √(1 + 4 * ps ^ 2 / ds ^ 2)) us * ds * etas / (2 * ps) = ps := by
  subst eetas
  have hder : HasDerivAt (fun us ↦ (1 + 2 * ps ^ 2 * us / ds) / √(1 + 4 * ps ^ 2 / ds ^ 2)) _ us :=
    ((((hasDerivAt_id' _).const_mul (2 * ps ^ 2)).div_const ds).const_add 1).div_const (√(1 + 4 * ps ^ 2 / ds ^ 2))
  rw [hder.deriv]
  field_simp

/-- For a nonzero impact parameter ps = (ds/2)·cot(Th/2), with ds = 2·ks/(mus·vs²) and sin(Th/2) ≠ 0, the expression 2·ks·cos(Th/2)/(vs·ps) for the Coulomb impulse along the orbit's symmetry axis equals the change in relative momentum, 2·mus·vs·sin(Th/2). -/
theorem impact_parameter_satisfies_momentum_balance (vs ks mus Th : ℝ) (hvs : 0 < vs) (hks : 0 < ks) (hmus : 0 < mus) (hTh : 0 < Th)
    (hne : vs * (2 * ks / (mus * vs ^ 2) / 2 * cos (Th / 2) / sin (Th / 2)) ≠ 0)
    (hne1 : sin (Th / 2) ≠ 0) :
    2 * ks * cos (Th / 2) / (vs * (2 * ks / (mus * vs ^ 2) / 2 * cos (Th / 2) / sin (Th / 2))) = 2 * mus * vs * sin (Th / 2) := by
  grind

/-- If the closest approach is rT = (ds/2)·(1 + 1/sin(Th/2)) and the denominators are nonzero, then ds/rT, the fraction of the centre-of-mass energy stored there as potential energy, equals 2·sin(Th/2)/(1 + sin(Th/2)). -/
theorem potential_energy_fraction_at_closest_approach (ds Th rT : ℝ) (hds : 0 < ds) (hTh : 0 < Th) (hne : sin (Th / 2) ≠ 0) (hne1 : rT ≠ 0)
    (hne2 : 1 + sin (Th / 2) ≠ 0) (erT : rT = ds / 2 * (1 + 1 / sin (Th / 2))) :
    ds / rT = 2 * sin (Th / 2) / (1 + sin (Th / 2)) := by
  subst erT
  grind

end ClosestApproachInARepulsiveCoulomb
